import Mathlib

/-!
# Self-trapping of an electron at an oxygen site in ZnTe

An oxygen atom on a tellurium site of ZnTe is modelled as a single attractive site in an infinite, rigid crystal band that holds one electron. The band has a semi-elliptic density of states, half-bandwidth b, and is centred at energy zero. Oxygen lowers the electron's site energy by d. A static, classical distortion q of this site lowers it by a further g·q and costs the elastic energy k·q²/2, where k is the stiffness. The relaxation energy of an electron confined wholly to the site is g²/(2k), also written r. The total site attraction is u = d + g·q. For u > b/2 the electron has a bound level at energy −u − b²/(4u), and the energy of the system, measured from the undistorted crystal with the electron at the band bottom, is the elastic energy minus the depth of this level below the band bottom.
-/

open Real

namespace SelfTrappingOfAnElectronAt

/-- The elastic energy k·q²/2 equals the square of g·q, the lowering of the site energy by the distortion, divided by four times the relaxation energy g²/(2k). -/
theorem elastic_energy_eq_site_lowering_sq_div_four_relaxation_energy (k g q : ℝ) (hk : 0 < k) (hg : 0 < g) (hq : 0 < q) :
    k * q ^ 2 / 2 = (g * q) ^ 2 / (4 * (g ^ 2 / (2 * k))) := by
  field_simp
  ring

/-- The depth of the bound level below the band bottom, u + b²/(4u) − b, equals (u − b/2)²/u. -/
theorem bound_level_depth_eq_sq_div_site_attraction (u b : ℝ) (hu : 0 < u) (hb : 0 < b) :
    u + b ^ 2 / (4 * u) - b = (u - b / 2) ^ 2 / u := by
  field_simp
  ring

/-- The derivative of the energy (u − d)²/(4r) − (u − b/2)²/u with respect to the total site attraction u is (u − d)/(2r) − 1 + b²/(4u²). -/
theorem deriv_energy_wrt_site_attraction (u b d r : ℝ) (hu : 0 < u) (hb : 0 < b) (hd : 0 < d) (hr : 0 < r) :
    deriv (fun u ↦ (u - d) ^ 2 / (4 * r) - (u - b / 2) ^ 2 / u) u = (u - d) / (2 * r) - 1 + b ^ 2 / (4 * u ^ 2) := by
  have hder : HasDerivAt (fun u ↦ (u - d) ^ 2 / (4 * r) - (u - b / 2) ^ 2 / u) _ u :=
    ((((hasDerivAt_id' _).sub_const d).fun_pow 2).div_const (4 * r)).fun_sub ((((hasDerivAt_id' _).sub_const (b / 2)).fun_pow 2).fun_div (hasDerivAt_id' _) (by positivity))
  rw [hder.deriv]
  field_simp
  ring

end SelfTrappingOfAnElectronAt
